import Mathlib

/-!
# Pile-up threshold shift along a transistor channel: end values and mid-channel value

Implant damage at the source and drain of an n-channel transistor releases interstitials during annealing. In the model considered, they pile up channel dopant and raise the threshold voltage. The local threshold shift u(x) is taken as proportional to the interstitial excess, with x running along the channel from the source (x = 0) to the drain (x = L). In steady state, with diffusivity D and first-order loss rate k, it obeys λ²u″ = u, where λ = √(D/k). The damaged regions hold u = A at both ends. The theorems evaluate the profile

u(x) = A cosh((x − L/2)/λ) / cosh(L/(2λ))

at the two ends and at mid-channel. In them, L is the gate length, lam is the pile-up range λ, and A is the pile-up threshold shift held at each end. All three are positive.
-/

open Real

namespace PileUpThresholdShiftAlongA

/-- At the source, x = 0, the pile-up profile equals the prescribed end value A. -/
theorem pileup_profile_at_source_eq_end_value (L lam A : ℝ) (hL : 0 < L) (hlam : 0 < lam) (hA : 0 < A) :
    A * cosh ((0 - L / 2) / lam) / cosh (L / (2 * lam)) = A := by
  simp only [Real.sinh_eq, Real.cosh_eq, Real.tanh_eq_sinh_div_cosh]
  field_simp
  ring

/-- At the drain, x = L, the pile-up profile equals the prescribed end value A. -/
theorem pileup_profile_at_drain_eq_end_value (L lam A : ℝ) (hL : 0 < L) (hlam : 0 < lam) (hA : 0 < A) :
    A * cosh ((L - L / 2) / lam) / cosh (L / (2 * lam)) = A := by
  field_simp
  ring

/-- At mid-channel, x = L/2, the pile-up profile equals A/cosh(L/(2λ)). -/
theorem pileup_profile_at_mid_channel_eq_end_value_div_cosh (L lam A : ℝ) (hL : 0 < L) (hlam : 0 < lam) (hA : 0 < A) :
    A * cosh ((L / 2 - L / 2) / lam) / cosh (L / (2 * lam)) = A / cosh (L / (2 * lam)) := by
  norm_num

end PileUpThresholdShiftAlongA
